import Mathlib

/-!
# Silberstein's dipole-induced-dipole polarisability of a molecular pair

Two molecules, modelled as isotropic polarisable points with polarisability volumes a₁ and a₂, lie a distance r apart in a uniform static field and interact through their induced dipoles. Let ss = a₁+a₂, gg = √(a₁a₂), and let x = gg/r³ be the dimensionless coupling strength. Silberstein's formulas, taken as given, state the pair's polarisabilities along and across its axis: Apar = (ss+4·gg·x)/(1−4x²) and Aper = (ss−2·gg·x)/(1−x²). The anisotropy Apar−Aper is written Gam or ga, the mean polarisability (Apar+2·Aper)/3 is ap, and the mean increment ap−ss is Del. For like partners, a₁ = a₂ = aa, so ss = 2·aa, gg = aa and x = aa/r³; their anisotropy and mean increment are GamLike and DelLike. The depolarisation ratio is the mean square induced dipole along one direction perpendicular to the field divided by that along the field, for randomly oriented pairs. All denominators are assumed nonzero.
-/

open Real

namespace SilbersteinSDipoleInducedDipolePolarisability

/-- The depolarisation ratio, formed from the given orientational averages ⟨α_XZ²⟩ = ga²/15 and ⟨α_ZZ²⟩ = ap² + 4·ga²/45 of the pair polarisability tensor α for a field along Z, equals 3·ga²/(45·ap² + 4·ga²). -/
theorem depolarisation_ratio_from_orientational_averages (ap ga : ℝ) (hap : 0 < ap) (hga : 0 < ga) :
    ga ^ 2 / 15 / (ap ^ 2 + 4 * ga ^ 2 / 45) = 3 * ga ^ 2 / (45 * ap ^ 2 + 4 * ga ^ 2) := by
  field_simp
  ring

/-- Silberstein's formulas give the anisotropy of the pair as 3x(2·gg + ss·x − 4·gg·x²)/((1 − 4x²)(1 − x²)). -/
theorem anisotropy_closed_form (ss gg x Apar Aper Gam : ℝ) (hss : 0 < ss) (hgg : 0 < gg) (hx : 0 < x)
    (hne : 1 - 4 * x ^ 2 ≠ 0) (hne1 : 1 - x ^ 2 ≠ 0)
    (hne2 : (1 - 4 * x ^ 2) * (1 - x ^ 2) ≠ 0)
    (eApar : Apar = (ss + 4 * gg * x) / (1 - 4 * x ^ 2))
    (eAper : Aper = (ss - 2 * gg * x) / (1 - x ^ 2)) (eGam : Gam = Apar - Aper) :
    Gam = 3 * x * (2 * gg + ss * x - 4 * gg * x ^ 2) / ((1 - 4 * x ^ 2) * (1 - x ^ 2)) := by
  subst eGam eAper eApar
  field_simp
  ring

/-- The mean polarisability of the pair differs from the sum of the separate polarisabilities by the increment (2/3)·x²·(2·Apar + Aper). -/
theorem mean_increment_from_principal_polarisabilities (ss gg x Apar Aper Del : ℝ) (hss : 0 < ss) (hgg : 0 < gg) (hx : 0 < x)
    (hne : 1 - 4 * x ^ 2 ≠ 0) (hne1 : 1 - x ^ 2 ≠ 0)
    (eApar : Apar = (ss + 4 * gg * x) / (1 - 4 * x ^ 2))
    (eAper : Aper = (ss - 2 * gg * x) / (1 - x ^ 2))
    (eDel : Del = (Apar + 2 * Aper) / 3 - ss) :
    Del = 2 * x ^ 2 * (2 * Apar + Aper) / 3 := by
  subst eDel eAper eApar
  field_simp
  ring

/-- For like partners, Silberstein's polarisability along the axis reduces to 2·aa/(1 − 2x). -/
theorem like_pair_axial_polarisability (aa x : ℝ) (haa : 0 < aa) (hx : 0 < x) (hne : 1 - 4 * x ^ 2 ≠ 0) (hne1 : 1 - 2 * x ≠ 0) :
    (2 * aa + 4 * aa * x) / (1 - 4 * x ^ 2) = 2 * aa / (1 - 2 * x) := by
  field_simp
  ring

/-- For like partners, Silberstein's polarisability across the axis reduces to 2·aa/(1 + x). -/
theorem like_pair_transverse_polarisability (aa x : ℝ) (haa : 0 < aa) (hx : 0 < x) (hne : 1 - x ^ 2 ≠ 0) :
    (2 * aa - 2 * aa * x) / (1 - x ^ 2) = 2 * aa / (1 + x) := by
  field_simp
  ring

/-- For like partners, the axial polarisability minus the transverse one equals 6·aa·x/((1 − 2x)(1 + x)). -/
theorem like_pair_anisotropy (aa x GamLike : ℝ) (haa : 0 < aa) (hx : 0 < x) (hne : 1 - 4 * x ^ 2 ≠ 0)
    (hne1 : 1 - x ^ 2 ≠ 0) (hne2 : (1 - 2 * x) * (1 + x) ≠ 0)
    (eGamLike : GamLike = (2 * aa + 4 * aa * x) / (1 - 4 * x ^ 2) - (2 * aa - 2 * aa * x) / (1 - x ^ 2)) :
    GamLike = 6 * aa * x / ((1 - 2 * x) * (1 + x)) := by
  subst eGamLike
  grind

/-- For like partners, the mean polarisability of the pair minus the sum 2·aa of the separate polarisabilities equals 4·aa·x²/((1 − 2x)(1 + x)). -/
theorem like_pair_mean_increment (aa x DelLike : ℝ) (haa : 0 < aa) (hx : 0 < x) (hne : 1 - 4 * x ^ 2 ≠ 0)
    (hne1 : 1 - x ^ 2 ≠ 0) (hne2 : (1 - 2 * x) * (1 + x) ≠ 0)
    (eDelLike : DelLike = ((2 * aa + 4 * aa * x) / (1 - 4 * x ^ 2) + 2 * ((2 * aa - 2 * aa * x) / (1 - x ^ 2))) / 3 - 2 * aa) :
    DelLike = 4 * aa * x ^ 2 / ((1 - 2 * x) * (1 + x)) := by
  subst eDelLike
  grind

end SilbersteinSDipoleInducedDipolePolarisability
